import Mathlib

/-!
# Stress relaxation and film force in a growing oxide

An oxide film grows from zero thickness on a rigid substrate. Each layer forms at equal biaxial stress sz (tension positive) and relaxes at fixed in-plane strain as a Maxwell material with Young's modulus Ey, Poisson's ratio nu and shear viscosity et. A layer of age ag carries stress sigA. The relaxation time, tauS or ta, is 6·et divided by the biaxial modulus Ey/(1 − nu). The film force is the stress integrated over the film thickness hh. The growth rate is a constant vv, or follows the Deal–Grove law hh² + Aa·hh = B·t, with time t, constants Aa and B, and vv = B/Aa. For bending, the substrate is instead a free wafer of thickness Hs and biaxial modulus Mm. In linear plate theory, a thin film's force Fs gives it midplane strain −Fs/(Mm·Hs) and Stoney curvature 6·Fs/(Mm·Hs²).
-/

open Real

namespace StressRelaxationAndFilmForceIn

/-- For the layer stress sigA = sz·exp(−ag/tauS), with tauS equal to 6·et over the biaxial modulus, the in-plane elastic strain rate equals −sigA/(6·et), the negative of the viscous strain rate. -/
theorem exponential_stress_solves_maxwell_relaxation (sz Ey et ag nu tauS sigA : ℝ) (hEy : 0 < Ey) (het : 0 < et) (hag : 0 < ag)
    (hnu : 0 < nu) (hne : Ey / (1 - nu) ≠ 0) (hne1 : 1 - nu ≠ 0) (hne2 : tauS ≠ 0)
    (hne3 : 6 * et / (Ey / (1 - nu)) ≠ 0) (etauS : tauS = 6 * et / (Ey / (1 - nu)))
    (esigA : sigA = sz * exp ((-ag) / tauS)) :
    (1 - nu) * deriv (fun ag ↦ sz * exp ((-ag) / (6 * et / (Ey / (1 - nu))))) ag / Ey = (-sigA) / (6 * et) := by
  subst esigA etauS
  have hder : HasDerivAt (fun ag ↦ sz * exp ((-ag) / (6 * et / (Ey / (1 - nu))))) _ ag :=
    ((hasDerivAt_id' _).fun_neg.div_const (6 * et / (Ey / (1 - nu)))).exp.const_mul sz
  rw [hder.deriv]
  field_simp

/-- The film's relaxation time is 3(1 − nu)/(1 + nu) times the shear relaxation time et/G, where G = Ey/(2(1 + nu)) is the shear modulus. -/
theorem film_relaxation_time_from_shear_relaxation_time (Ey et nu tauS : ℝ) (hEy : 0 < Ey) (het : 0 < et) (hnu : 0 < nu)
    (hne : Ey / (1 - nu) ≠ 0) (hne1 : 1 - nu ≠ 0) (etauS : tauS = 6 * et / (Ey / (1 - nu))) :
    tauS = 3 * (1 - nu) / (1 + nu) * et / (Ey / (2 * (1 + nu))) := by
  subst etauS
  field_simp
  ring

/-- At constant growth rate, the derivative of the film force sz·vv·ta·(1 − exp(−hh/(vv·ta))) with respect to the thickness hh is sz·exp(−hh/(vv·ta)), the stress of the oldest layer. -/
theorem force_thickness_slope_is_oldest_layer_stress (sz ta vv hh : ℝ) (hta : 0 < ta) (hvv : 0 < vv) (hhh : 0 < hh) :
    deriv (fun hh ↦ sz * vv * ta * (1 - exp ((-hh) / (vv * ta)))) hh = sz * exp ((-hh) / (vv * ta)) := by
  have hder : HasDerivAt (fun hh ↦ sz * vv * ta * (1 - exp ((-hh) / (vv * ta)))) _ hh :=
    (((hasDerivAt_id' _).fun_neg.div_const (vv * ta)).exp.const_sub 1).const_mul (sz * vv * ta)
  rw [hder.deriv]
  field_simp

/-- The time derivative of the Deal–Grove thickness Aa·(√(1 + 4·vv·t/Aa) − 1)/2 is vv/√(1 + 4·vv·t/Aa). -/
theorem deal_grove_growth_rate (t vv Aa : ℝ) (ht : 0 < t) (hvv : 0 < vv) (hAa : 0 < Aa) :
    deriv (fun t ↦ Aa * (√(1 + 4 * vv * t / Aa) - 1) / 2) t = vv / √(1 + 4 * vv * t / Aa) := by
  have hder : HasDerivAt (fun t ↦ Aa * (√(1 + 4 * vv * t / Aa) - 1) / 2) _ t :=
    (((((((hasDerivAt_id' _).const_mul (4 * vv)).div_const Aa).const_add 1).sqrt (by positivity)).sub_const 1).const_mul Aa).div_const 2
  rw [hder.deriv]
  field_simp
  ring

/-- For a tensile film force Fs, the wafer's strain under the film, which is its midplane strain minus the Stoney curvature times Hs/2, equals −4·Fs/(Mm·Hs). -/
theorem wafer_strain_under_film (Hs Mm Fs : ℝ) (hHs : 0 < Hs) (hMm : 0 < Mm) (hFs : 0 < Fs) :
    (-Fs) / (Mm * Hs) - 6 * Fs / (Mm * Hs ^ 2) * (Hs / 2) = (-4) * Fs / (Mm * Hs) := by
  field_simp
  ring

end StressRelaxationAndFilmForceIn
